import Mathlib

/-!
# Variance of a Latin hypercube mean: algebraic steps toward Stein's formula and a transistor threshold model

A square-integrable response f of independent uniform inputs is averaged over n ≥ 2 Latin hypercube runs, with n equal bins per input. Revealing input k adds hₖ to f's conditional mean and Dₖ to the sample mean's. Hk is ‖hₖ‖²; Ak is the mean square of hₖ bin-averaged in input k; Ck is the expected square of these bin averages' sample means, averaged over bins; tk is the between-bin variance of input k's main effect; Bk = Ak−tk; dk = Ck−tk.

A model transistor has threshold voltage V₀+Q·g₁g₂g₃, each gⱼ a unit-mean function of input j. The gⱼ have variances s1, s2, s3; their bin averages have variances b1, b2, b3. The sample means of g₁, g₁g₂, g₁g₂g₃ have variances mv1, mv2, mv3. pairform is n·Var(sample-mean voltage)/Q² from the joint law of two runs. The probabilistic formulas are assumed.
-/

open Real

namespace VarianceOfALatinHypercubeMean

/-- Dividing the expression n(Hk − Ak) + n²(Ak − Ck)/(n − 1) for E(nDₖ)² by n gives Hk − Ck + (Ak − Ck)/(n − 1), the expression for n·E Dₖ². -/
theorem scaled_increment_variance_simplified (n Hk Ak Ck : ℝ) (hn : 0 < n) (hHk : 0 < Hk) (hAk : 0 < Ak) (hCk : 0 < Ck)
    (hne : n - 1 ≠ 0) :
    (n * (Hk - Ak) + n ^ 2 * (Ak - Ck) / (n - 1)) / n = Hk - Ck + (Ak - Ck) / (n - 1) := by
  field_simp
  ring

/-- With Ak = tk + Bk and Ck = tk + dk, the expression for n·E Dₖ² equals Hk − tk plus the remainder (Bk − n·dk)/(n − 1). -/
theorem increment_variance_in_terms_of_between_bin_variance (n Hk Bk tk dk : ℝ) (hn : 0 < n) (hHk : 0 < Hk) (hBk : 0 < Bk) (htk : 0 < tk)
    (hdk : 0 < dk) (hne : n - 1 ≠ 0) :
    Hk - (tk + dk) + (tk + Bk - (tk + dk)) / (n - 1) = Hk - tk + (Bk - n * dk) / (n - 1) := by
  field_simp
  ring

/-- At dk = Bk/(n − 1), the remainder (Bk − n·dk)/(n − 1) equals −Bk/(n − 1)². -/
theorem increment_remainder_at_upper_bound_of_dk (n Bk : ℝ) (hn : 0 < n) (hBk : 0 < Bk) (hne : n - 1 ≠ 0) (hne1 : (n - 1) ^ 2 ≠ 0) :
    (Bk - n * Bk / (n - 1)) / (n - 1) = (-Bk) / (n - 1) ^ 2 := by
  field_simp
  ring

/-- For the threshold voltage model, the two-run formula equals the total variance in units of Q², (1 + s1)(1 + s2)(1 + s3) − 1, minus the between-bin main-effect variances b1 + b2 + b3, plus the pair terms (b1·b2 + b1·b3 + b2·b3)/(n − 1), minus the triple term b1·b2·b3/(n − 1)². -/
theorem two_run_variance_formula_expanded_by_interaction_order (n s1 s2 s3 b1 b2 b3 pairform : ℝ) (hn : 0 < n) (hs1 : 0 < s1) (hs2 : 0 < s2)
    (hs3 : 0 < s3) (hb1 : 0 < b1) (hb2 : 0 < b2) (hb3 : 0 < b3) (hne : n - 1 ≠ 0)
    (hne1 : (n - 1) ^ 2 ≠ 0)
    (epairform : pairform = (1 + s1) * (1 + s2) * (1 + s3) - 1 + (n - 1) * ((1 - b1 / (n - 1)) * (1 - b2 / (n - 1)) * (1 - b3 / (n - 1)) - 1)) :
    pairform = (1 + s1) * (1 + s2) * (1 + s3) - 1 - (b1 + b2 + b3) + (b1 * b2 + b1 * b3 + b2 * b3) / (n - 1) - b1 * b2 * b3 / (n - 1) ^ 2 := by
  subst epairform
  field_simp
  ring

/-- For the threshold voltage model, let mv1, mv2 and mv3 be given by the recursion that adds one increment variance per revealed input. Then n·mv3 equals pairform, the expression from the joint law of two runs. -/
theorem input_by_input_recursion_agrees_with_two_run_formula (n s1 s2 s3 b1 b2 b3 mv1 mv2 mv3 pairform : ℝ) (hn : 0 < n) (hs1 : 0 < s1) (hs2 : 0 < s2)
    (hs3 : 0 < s3) (hb1 : 0 < b1) (hb2 : 0 < b2) (hb3 : 0 < b3) (hne : n - 1 ≠ 0)
    (emv1 : mv1 = (s1 - b1) / n)
    (emv2 : mv2 = mv1 + (s2 * (1 + s1) - b2 * (1 + mv1) + (b2 * (1 + s1) - b2 * (1 + mv1)) / (n - 1)) / n)
    (emv3 : mv3 = mv2 + (s3 * (1 + s1) * (1 + s2) - b3 * (1 + mv2) + (b3 * (1 + s1) * (1 + s2) - b3 * (1 + mv2)) / (n - 1)) / n)
    (epairform : pairform = (1 + s1) * (1 + s2) * (1 + s3) - 1 + (n - 1) * ((1 - b1 / (n - 1)) * (1 - b2 / (n - 1)) * (1 - b3 / (n - 1)) - 1)) :
    n * mv3 = pairform := by
  subst epairform emv3 emv2 emv1
  field_simp
  ring

end VarianceOfALatinHypercubeMean
